import Mathlib

/-!
# Composition of a Binary Film Sputtered during Growth

A film of elements A and B grows under ion bombardment. Atoms arrive at a constant rate, a fraction a of them A, with r ions per arriving atom. The surface layer stays uniformly mixed and holds a fixed number of atoms, a fraction x of them A. Each ion removes on average YA·x atoms of A and YB·(1 − x) atoms of B, which do not return. Per arriving atom, gx atoms are buried with the composition of the layer.

The exposure th is the number of arrived atoms divided by the number in the layer. Rates of change are taken with respect to th. D stands for r·(YA − YB), xs for the steady fraction of A, and Sq for √((1 + D)² − 4aD). The deviation of the layer's fraction of A from xs is d0 at the start and dev at exposure th.
-/

open Real

namespace CompositionOfABinaryFilmSputtered

/-- With the net growth per arriving atom inserted, the rate of change of the fraction of A, given by arrival minus sputtering and burial, equals a − x − r(YA − YB)x(1 − x). The two yield coefficients enter this expression only through their difference. -/
theorem composition_rate_in_terms_of_yield_difference (x a r YA YB gx : ℝ) (hx : 0 < x) (ha : 0 < a) (hr : 0 < r) (hYA : 0 < YA) (hYB : 0 < YB)
    (egx : gx = 1 - r * (YA * x + YB * (1 - x))) :
    a - r * YA * x - gx * x = a - x - r * (YA - YB) * x * (1 - x) := by
  subst egx
  ring

/-- For positive D, the derivative of the rate of change a − x − Dx(1 − x) with respect to x, taken at the steady fraction xs, is −Sq. -/
theorem slope_of_composition_rate_at_steady_fraction (a D Sq xs : ℝ) (ha : 0 < a) (hD : 0 < D) (eSq : Sq = √((1 + D) ^ 2 - 4 * a * D))
    (exs : xs = (1 + D - Sq) / (2 * D)) :
    deriv (fun x ↦ a - x - D * x * (1 - x)) xs = -Sq := by
  subst exs eSq
  have hder : HasDerivAt (fun x ↦ a - x - D * x * (1 - x)) _ ((1 + D - √((1 + D) ^ 2 - 4 * a * D)) / (2 * D)) :=
    ((hasDerivAt_id' _).const_sub a).fun_sub (((hasDerivAt_id' _).const_mul D).fun_mul ((hasDerivAt_id' _).const_sub 1))
  rw [hder.deriv]
  field_simp
  ring

/-- For positive D and a positive initial deviation, the given formula for the deviation as a function of exposure satisfies the rate equation d(dev)/d(th) = −Sq·dev + D·dev², wherever its denominators are nonzero. -/
theorem deviation_formula_satisfies_rate_equation (a D th d0 Sq dev : ℝ) (ha : 0 < a) (hD : 0 < D) (hth : 0 < th) (hd0 : 0 < d0)
    (hne : 1 - D * d0 / Sq * (1 - exp ((-Sq) * th)) ≠ 0) (hne1 : Sq ≠ 0)
    (hne2 : 1 - D * d0 / √((1 + D) ^ 2 - 4 * a * D) * (1 - exp ((-√((1 + D) ^ 2 - 4 * a * D)) * th)) ≠ 0)
    (hne3 : √((1 + D) ^ 2 - 4 * a * D) ≠ 0) (eSq : Sq = √((1 + D) ^ 2 - 4 * a * D))
    (edev : dev = d0 * exp ((-Sq) * th) / (1 - D * d0 / Sq * (1 - exp ((-Sq) * th)))) :
    deriv (fun th ↦ d0 * exp ((-√((1 + D) ^ 2 - 4 * a * D)) * th) / (1 - D * d0 / √((1 + D) ^ 2 - 4 * a * D) * (1 - exp ((-√((1 + D) ^ 2 - 4 * a * D)) * th)))) th = (-Sq) * dev + D * dev ^ 2 := by
  subst edev eSq
  have hder : HasDerivAt (fun th ↦ d0 * exp ((-√((1 + D) ^ 2 - 4 * a * D)) * th) / (1 - D * d0 / √((1 + D) ^ 2 - 4 * a * D) * (1 - exp ((-√((1 + D) ^ 2 - 4 * a * D)) * th)))) _ th :=
    (((hasDerivAt_id' _).const_mul (-√((1 + D) ^ 2 - 4 * a * D))).exp.const_mul d0).fun_div (((((hasDerivAt_id' _).const_mul (-√((1 + D) ^ 2 - 4 * a * D))).exp.const_sub 1).const_mul (D * d0 / √((1 + D) ^ 2 - 4 * a * D))).const_sub 1) hne2
  rw [hder.deriv]
  grind

end CompositionOfABinaryFilmSputtered
